import Mathlib

/-!
# Range parameter and interlayer shift in the axial-orbital model of La₂CuO₄

A CuO₂ plane of La₂CuO₄ is described by a copper d(x²−y²) orbital, a copper 4s-like axial orbital and two oxygen p orbitals, with energies ε_d, ε_s and ε_p. Within the plane, hopping (t_pd, t_sp) connects only neighbouring copper and oxygen. x and y are the wavevector components k_x and k_y times the Cu–Cu spacing, u = (cos x + cos y)/2 and v = (cos x − cos y)/2. D is the value that (ε_F − ε_d)(ε_F − ε_p)/(2t_pd)² must have for a state at this wavevector to lie at the Fermi energy ε_F. With s = (ε_s − ε_F)(ε_F − ε_p)/(2t_sp)², the range parameter is rr = 1/(2(1 + s)). Coupling between the axial orbitals of adjacent planes lowers ε_s by T and so replaces s by s − dl, where dl = T(ε_F − ε_p)/(2t_sp)².
-/

open Real

namespace RangeParameterAndInterlayerShiftIn

/-- The expression 1 − u − v²/(1 − u + s) for D, with s = 1/(2·rr) − 1, equals 1 − u − 2·rr·v²/(1 − 2·rr·u). -/
theorem fermi_level_condition_in_range_parameter (x y rr u v D : ℝ) (hrr : 0 < rr) (hne : 1 - 2 * rr * u ≠ 0)
    (hne1 : 1 - u + 1 / (2 * rr) - 1 ≠ 0) (eu : u = (cos x + cos y) / 2)
    (ev : v = (cos x - cos y) / 2) (eD : D = 1 - u - 2 * rr * v ^ 2 / (1 - 2 * rr * u)) :
    1 - u - v ^ 2 / (1 - u + 1 / (2 * rr) - 1) = D := by
  subst eD ev eu
  field_simp
  ring

/-- The derivative of D with respect to the interlayer shift dl, taken at dl = 0, is −rr²(cos x − cos y)²/(1 − 2·rr·u)². -/
theorem deriv_fermi_level_condition_interlayer_shift (x y rr u : ℝ) (hrr : 0 < rr) (hne : 1 / (2 * rr) - (cos x + cos y) / 2 - 0 ≠ 0)
    (hne1 : (1 - 2 * rr * u) ^ 2 ≠ 0) (eu : u = (cos x + cos y) / 2) :
    deriv (fun dl ↦ 1 - (cos x + cos y) / 2 - ((cos x - cos y) / 2) ^ 2 / (1 / (2 * rr) - (cos x + cos y) / 2 - dl)) 0 = (-rr ^ 2) * (cos x - cos y) ^ 2 / (1 - 2 * rr * u) ^ 2 := by
  subst eu
  have hder : HasDerivAt (fun dl ↦ 1 - (cos x + cos y) / 2 - ((cos x - cos y) / 2) ^ 2 / (1 / (2 * rr) - (cos x + cos y) / 2 - dl)) _ 0 :=
    ((hasDerivAt_const _ (((cos x - cos y) / 2) ^ 2)).fun_div ((hasDerivAt_id' _).const_sub (1 / (2 * rr) - (cos x + cos y) / 2)) (by positivity)).const_sub (1 - (cos x + cos y) / 2)
  rw [hder.deriv]
  field_simp
  ring

end RangeParameterAndInterlayerShiftIn
